import Mathlib

/-!
# Acoustic phonon backscattering in a metallic carbon nanotube: elastic energy of a mode and electron occupations along the tube

Acoustic phonons weakly backscatter electrons in a metallic carbon nanotube. The lattice is a harmonic rod with mass per unit length mm, sound speed cc and periodic length Lam. A mode has wave vector magnitude qq, angular frequency cc·qq and Bose occupation Nb; hb is ħ. Its mean square strain is qq²·hb·(2Nb + 1)/(2·mm·Lam·cc·qq).

For transport, z is the position along a tube of length ll between reflectionless contacts, and lm is the backscattering mean free path: an electron reverses within dz with probability dz/lm. For elastic, incoherent collisions, the steady Boltzmann equations for the right- and left-mover occupations at one energy are dfR/dz = dfL/dz = −(fR − fL)/lm. The profiles considered, fR = 1 − z/(lm + ll) and fL = (ll − z)/(lm + ll), correspond to incoming occupations fR(0) = 1 and fL(ll) = 0. All variables in the theorems are positive.
-/

open Real

namespace AcousticPhononBackscatteringInAMetallic

/-- The mean elastic energy of a mode, ½·mm·cc²·Lam times its mean square strain, equals hb·cc·qq·(2Nb + 1)/4. This is half the oscillator energy hb·cc·qq·(Nb + ½). -/
theorem mode_elastic_energy_eq_half_oscillator_energy (mm cc qq hb Lam Nb : ℝ) (hmm : 0 < mm) (hcc : 0 < cc) (hqq : 0 < qq) (hhb : 0 < hb)
    (hLam : 0 < Lam) (hNb : 0 < Nb) :
    mm * cc ^ 2 / 2 * Lam * qq ^ 2 * hb * (2 * Nb + 1) / (2 * mm * Lam * cc * qq) = hb * cc * qq * (2 * Nb + 1) / 4 := by
  field_simp
  ring

/-- For the linear profiles fR = 1 − z/(lm + ll) and fL = (ll − z)/(lm + ll), the right-mover occupation obeys dfR/dz = −(fR − fL)/lm. -/
theorem right_mover_profile_satisfies_boltzmann_equation (z ll lm : ℝ) (hz : 0 < z) (hll : 0 < ll) (hlm : 0 < lm) :
    deriv (fun z ↦ 1 - z / (lm + ll)) z = (-(1 - z / (lm + ll) - (ll - z) / (lm + ll))) / lm := by
  have hder : HasDerivAt (fun z ↦ 1 - z / (lm + ll)) _ z :=
    ((hasDerivAt_id' _).div_const (lm + ll)).const_sub 1
  rw [hder.deriv]
  field_simp
  ring

/-- For the same linear profiles, the left-mover occupation obeys dfL/dz = −(fR − fL)/lm. -/
theorem left_mover_profile_satisfies_boltzmann_equation (z ll lm : ℝ) (hz : 0 < z) (hll : 0 < ll) (hlm : 0 < lm) :
    deriv (fun z ↦ (ll - z) / (lm + ll)) z = (-(1 - z / (lm + ll) - (ll - z) / (lm + ll))) / lm := by
  have hder : HasDerivAt (fun z ↦ (ll - z) / (lm + ll)) _ z :=
    ((hasDerivAt_id' _).const_sub ll).div_const (lm + ll)
  rw [hder.deriv]
  field_simp
  ring

/-- For these profiles, the difference fR − fL between the right- and left-mover occupations equals lm/(lm + ll), independent of the position z. -/
theorem occupation_difference_is_constant_along_tube (z ll lm : ℝ) (hz : 0 < z) (hll : 0 < ll) (hlm : 0 < lm) :
    1 - z / (lm + ll) - (ll - z) / (lm + ll) = lm / (lm + ll) := by
  field_simp
  ring

end AcousticPhononBackscatteringInAMetallic
